import Mathlib

/-!
# Mass-action algebra for the association of trimethylindium with tert-butylamine

Trimethylindium (acid A) and tert-butylamine (base B) in a closed, rigid cell are modelled as an ideal-gas mixture with the single equilibrium A + B ⇌ AB, without condensation, adsorption or decomposition. The positive numbers u and v are the total molar concentrations of acid and base, free plus bound, and k = [AB]/([A][B]) > 0 is the association constant.

In the mass-action quadratic, y is the adduct concentration [AB]. The free concentrations are then u − y and v − y, and equilibrium means that g(y) = (u − y)(v − y) − y/k vanishes.

In the last theorem, y instead denotes the free amine concentration [B], and k·y/(1 + k·y) is the equilibrium fraction of acid that is bound. The derivative is taken with respect to this y at fixed k.
-/

open Real

namespace MassActionAlgebraForTheAssociation

/-- The mass-action function g(y) = (u − y)(v − y) − y/k equals the quadratic y² − (u + v + 1/k)y + uv in the adduct concentration y. -/
theorem mass_action_function_eq_quadratic (u v k y : ℝ) (hu : 0 < u) (hv : 0 < v) (hk : 0 < k) (hy : 0 < y) :
    (u - y) * (v - y) - y / k = y ^ 2 - (u + v + 1 / k) * y + u * v := by
  ring

/-- The discriminant (u + v + 1/k)² − 4uv of the mass-action quadratic equals (u − v)² + 2(u + v)/k + 1/k². -/
theorem mass_action_discriminant_expansion (u v k : ℝ) (hu : 0 < u) (hv : 0 < v) (hk : 0 < k) :
    (u + v + 1 / k) ^ 2 - 4 * u * v = (u - v) ^ 2 + 2 * (u + v) / k + 1 / k ^ 2 := by
  ring

/-- With the adduct concentration set equal to the total acid concentration u, the mass-action quadratic takes the value −u/k. -/
theorem mass_action_quadratic_at_total_acid (u v k : ℝ) (hu : 0 < u) (hv : 0 < v) (hk : 0 < k) :
    u ^ 2 - (u + v + 1 / k) * u + u * v = (-u) / k := by
  ring

/-- With the adduct concentration set equal to the total base concentration v, the mass-action quadratic takes the value −v/k. -/
theorem mass_action_quadratic_at_total_base (u v k : ℝ) (hu : 0 < u) (hv : 0 < v) (hk : 0 < k) :
    v ^ 2 - (u + v + 1 / k) * v + u * v = (-v) / k := by
  ring

/-- For a positive free amine concentration y, the derivative of the bound acid fraction k·y/(1 + k·y) with respect to y is k/(1 + k·y)². -/
theorem deriv_bound_fraction_wrt_free_amine (k y : ℝ) (hk : 0 < k) (hy : 0 < y) :
    deriv (fun y ↦ k * y / (1 + k * y)) y = k / (1 + k * y) ^ 2 := by
  have hder : HasDerivAt (fun y ↦ k * y / (1 + k * y)) _ y :=
    ((hasDerivAt_id' _).const_mul k).fun_div (((hasDerivAt_id' _).const_mul k).const_add 1) (by positivity)
  rw [hder.deriv]
  ring

end MassActionAlgebraForTheAssociation
